import Mathlib

/-!
# Cross relation for hydrogen-atom transfer between two sites

A hydrogen atom moves from site X to site Y. All energies are in units of k_BT. The coordinate x describes the surroundings of X (0 with hydrogen, 1 bare), and y those of Y (0 bare, 1 with hydrogen). The energy is quadratic in both, with the same coefficients p for x and r for y before and after the transfer. The free energy change d is the dissociation free energy of X–H minus that of Y–H.

With reorganisation energy Λ, the barrier is taken as (Λ + d)²/(4Λ), and each rate constant as Z·exp(−barrier) with a common prefactor Z. For the cross reaction Λ = p + r; for self-exchange d = 0 and Λ is 2p or 2r. If the pair also shares a coordinate, lm is the mean of the two self-exchange reorganisation energies, and lm + dl is the value for the cross reaction.
-/

open Real

namespace CrossRelationForHydrogenAtomTransfer

/-- The energy with the hydrogen atom on Y minus the energy with it on X is d + p + r − 2px − 2ry, which is linear in the two coordinates. -/
theorem energy_gap_linear_in_coordinates (x y p r d : ℝ) (hp : 0 < p) (hr : 0 < r) :
    d + p * (1 - x) ^ 2 + r * (1 - y) ^ 2 - (p * x ^ 2 + r * y ^ 2) = d + p + r - 2 * p * x - 2 * r * y := by
  ring

/-- The negative of the cross-reaction barrier equals half the sum of the self-exchange logarithms −p/2 and −r/2, the logarithm −d of the equilibrium constant, and the correction term ln f = d²/(4(−p/2 − r/2)). This is the cross relation in logarithmic form, with the rate constants divided by Z. -/
theorem log_cross_relation_from_quadratic_barrier (p r d : ℝ) (hp : 0 < p) (hr : 0 < r) (hne : 4 * ((-p) / 2 - r / 2) ≠ 0) :
    (-(p + r + d) ^ 2) / (4 * (p + r)) = ((-p) / 2 - r / 2 - d + d ^ 2 / (4 * ((-p) / 2 - r / 2))) / 2 := by
  grind

/-- For positive dl, the barrier with reorganisation energy lm + dl minus the barrier with lm, at the same d, is (dl/4)·(1 − d²/(lm(lm + dl))). -/
theorem barrier_change_from_nonadditive_reorganisation (lm dl d : ℝ) (hlm : 0 < lm) (hdl : 0 < dl) :
    (lm + dl + d) ^ 2 / (4 * (lm + dl)) - (lm + d) ^ 2 / (4 * lm) = dl / 4 * (1 - d ^ 2 / (lm * (lm + dl))) := by
  field_simp
  ring

end CrossRelationForHydrogenAtomTransfer
